import Mathlib

/-!
# Spin-flip pairs in a ferromagnet with parabolic bands

A ferromagnet at zero temperature has one parabolic band for each spin, with equal mass m and a uniform spin splitting Δ. A spin-flip pair of energy E is a majority hole at wave vector k and a minority electron at k + q.

ku and kd are the majority and minority Fermi wave numbers, qs is the length of q, and xs is the component of k along q. The reduced splitting is ss = 2mΔ/ħ² and the reduced pair energy is ws = 2mE/ħ² = ss + qs² + 2·qs·xs. If the minority band is partly filled, ss = ku² − kd².

Hole states of equal pair energy lie on a plane normal to q. It cuts the majority Fermi sphere in a disc of squared radius ku² − xs², and the minority sphere, centred at −q, in one of squared radius kd² − (xs + qs)², where these are positive.
-/

open Real

namespace SpinFlipPairsInAFerromagnet

/-- With a partly filled minority band, a pair whose hole lies on the majority Fermi surface, directly opposite to q, has the reduced energy (qs − ku)² − kd². -/
theorem reduced_pair_energy_for_hole_antiparallel_to_q (ku kd qs : ℝ) (hku : 0 < ku) (hkd : 0 < kd) (hqs : 0 < qs) :
    ku ^ 2 - kd ^ 2 + qs ^ 2 - 2 * qs * ku = (qs - ku) ^ 2 - kd ^ 2 := by
  ring

/-- With a partly filled minority band and a positive component xs, the expression for the squared radius of the majority disc minus that of the minority disc equals the reduced pair energy. -/
theorem majority_sub_minority_disc_eq_reduced_pair_energy (ku kd qs xs : ℝ) (hku : 0 < ku) (hkd : 0 < kd) (hqs : 0 < qs) (hxs : 0 < xs) :
    ku ^ 2 - xs ^ 2 - (kd ^ 2 - (xs + qs) ^ 2) = ku ^ 2 - kd ^ 2 + qs ^ 2 + 2 * qs * xs := by
  ring

/-- At the reduced pair energy ss + qs² − 2·qs·ku, the derivative of the majority disc's squared radius with respect to ws is ku/qs. -/
theorem deriv_majority_disc_at_antiparallel_hole_energy (ku qs ss : ℝ) (hku : 0 < ku) (hqs : 0 < qs) (hss : 0 < ss) :
    deriv (fun ws ↦ ku ^ 2 - ((ws - ss - qs ^ 2) / (2 * qs)) ^ 2) (ss + qs ^ 2 - 2 * qs * ku) = ku / qs := by
  have hder : HasDerivAt (fun ws ↦ ku ^ 2 - ((ws - ss - qs ^ 2) / (2 * qs)) ^ 2) _ (ss + qs ^ 2 - 2 * qs * ku) :=
    (((((hasDerivAt_id' _).sub_const ss).sub_const (qs ^ 2)).div_const (2 * qs)).fun_pow 2).const_sub (ku ^ 2)
  rw [hder.deriv]
  grind

end SpinFlipPairsInAFerromagnet
